import Mathlib

/-!
# Dispersion attraction of two molecules above a conducting wall

Two identical, isotropic, ground-state point dipoles attract each other above a wall at zero temperature. At imaginary frequency ξ, the transverse component of the free-space dipole Green tensor is −exp(−x)(1 + x + x²)/R³, with separation R and x = ξR/c. In the first theorem, d is R and k is ξ/c.

Without retardation, the wall adds an image dipole weighted by r = (ε − 1)/(ε + 1), where ε is its permittivity. For a pair parallel to a perfect mirror (r = 1), the ratio of the pair energy to its free-space value is f = 1 − (s³/3 + s⁵) + s⁶. Here s is R divided by the distance from one molecule to the other's image.

A lossless Drude wall has ε = 1 + 2ωₛ²/ξ². In the last theorem, u is ξ and k is the wall's frequency ωₛ.
-/

open Real

namespace DispersionAttractionOfTwoMoleculesAbove

/-- For positive k and d, let g(d) = exp(−kd)/d. Then g′(d)/d − k²g(d) equals −exp(−kd)(1 + kd + (kd)²)/d³, the transverse component of the free-space Green tensor. -/
theorem transverse_green_component_from_screened_potential (k d : ℝ) (hk : 0 < k) (hd : 0 < d) :
    deriv (fun d ↦ exp ((-k) * d) / d) d / d - k ^ 2 * exp ((-k) * d) / d = (-exp ((-k) * d)) * (1 + k * d + (k * d) ^ 2) / d ^ 3 := by
  have hder : HasDerivAt (fun d ↦ exp ((-k) * d) / d) _ d :=
    ((hasDerivAt_id' _).const_mul (-k)).exp.fun_div (hasDerivAt_id' _) (by positivity)
  rw [hder.deriv]
  field_simp
  ring

/-- For a pair parallel to a perfect mirror, the nonretarded fractional reduction of the attraction, 1 − f = s³/3 + s⁵ − s⁶, factors as s³(1/3 + s² − s³). -/
theorem parallel_pair_attraction_reduction_factors_s_cubed (s : ℝ) (hs : 0 < s) :
    s ^ 3 / 3 + s ^ 5 - s ^ 6 = s ^ 3 * (1 / 3 + s ^ 2 - s ^ 3) := by
  ring

/-- For the lossless Drude permittivity ε = 1 + 2k²/u², with positive wall frequency k and positive u, the image weight (ε − 1)/(ε + 1) equals k²/(k² + u²). -/
theorem drude_wall_image_weight (u k : ℝ) (hu : 0 < u) (hk : 0 < k) :
    (1 + 2 * k ^ 2 / u ^ 2 - 1) / (1 + 2 * k ^ 2 / u ^ 2 + 1) = k ^ 2 / (k ^ 2 + u ^ 2) := by
  field_simp
  ring

end DispersionAttractionOfTwoMoleculesAbove
